import Mathlib

/-!
# Edwards–Wilkinson interface on a ring: mode contributions to the width and the saturated height difference

An interface h(x,t), periodic in x with period Ls, starts flat and obeys the Edwards–Wilkinson equation ∂h/∂t = nus·∂²h/∂x² + η, where t is time and nus > 0 is the relaxation coefficient. The noise η has zero mean and covariance 2·Ds·δ(x−x′)·δ(t−t′), with Ds > 0 and the spatial delta function repeated periodically.

Two results are taken as given. First, the Fourier mode with number z (physically a positive integer) and wavenumber k = 2πz/Ls has variance Ds·(1 − exp(−2·nus·k²·t))/(nus·Ls·k²). Mode −z has the same variance, and the squared width about the mean position is the sum over all nonzero modes. Second, at saturation (t → ∞), the deviations from the mean position at two points a distance r apart, 0 ≤ r ≤ Ls, have covariance Ds·g(r), where g(r) = (r² − Ls·r + Ls²/6)/(2·nus·Ls).
-/

open Real

namespace EdwardsWilkinsonInterfaceOnARing

/-- Twice the variance of the mode with wavenumber 2πz/Ls, which is the contribution of modes z and −z to the squared width, equals Ds·Ls/(2π²·nus) times (1 − exp(−8π²·z²·nus·t/Ls²))/z². -/
theorem mode_pair_contribution_to_squared_width (t z Ls nus Ds : ℝ) (ht : 0 < t) (hz : 0 < z) (hLs : 0 < Ls) (hnus : 0 < nus)
    (hDs : 0 < Ds) :
    2 * Ds / (nus * Ls * (2 * π * z / Ls) ^ 2) * (1 - exp ((-2) * nus * (2 * π * z / Ls) ^ 2 * t)) = Ds * Ls / (2 * π ^ 2 * nus) * (1 - exp ((-8) * π ^ 2 * z ^ 2 * nus * t / Ls ^ 2)) / z ^ 2 := by
  field_simp
  ring

/-- The expression 2·Ds·(g(0) − g(r)), with g(0) = Ls/(12·nus), equals (Ds/nus)·r·(1 − r/Ls). For 0 < r ≤ Ls, this is the saturated mean-square difference of h between two points a distance r apart. -/
theorem saturated_mean_square_height_difference (r Ls nus Ds : ℝ) (hr : 0 < r) (hLs : 0 < Ls) (hnus : 0 < nus) (hDs : 0 < Ds) :
    2 * Ds * (Ls / (12 * nus) - (r ^ 2 - Ls * r + Ls ^ 2 / 6) / (2 * nus * Ls)) = Ds / nus * r * (1 - r / Ls) := by
  field_simp
  ring

end EdwardsWilkinsonInterfaceOnARing
